import Mathlib

/-!
# Flicker noise in an n-MOSFET: trap depth weight, bias dependence and frequency exponent

Electrons tunnelling between an n-MOSFET channel and oxide traps cause flicker noise. Trapped charge lies at distance x from the silicon in oxide of thickness tx and permittivity ep.

In strong inversion, vv is the overdrive, cc the oxide capacitance per area, m0 the low-field mobility, th its degradation coefficient. Ibar and gbar are drain current and transconductance divided by (width/length)·(drain voltage). The literal 0 is the excess trapped charge per area, entering with depth weight et, Coulomb scattering coefficient ac and trap-type sign sn.

The current noise spectrum is taken proportional to exp(−y)·((et+rr·y)²+sg²), with y=ln(f/f₀) for frequency f and reference f₀. Here rr is the tunnelling probability density's decay length divided by tx, sg=π·rr/2, and et is instead η+Ω: the depth weight η=1−x/tx of traps dominating at f₀, plus the ratio Ω of mobility to number fluctuation terms for an interface trap.
-/

open Real

namespace FlickerNoiseInAnNMosfet

/-- For a charge sheet at depth x, the capacitance per area to the channel, ep/x, divided by the sum of the capacitances per area to the channel and to the gate, equals the depth weight 1 − x/tx. -/
theorem capacitance_fraction_eq_depth_weight (x tx ep : ℝ) (hx : 0 < x) (htx : 0 < tx) (hep : 0 < ep)
    (hne : ep / x + ep / (tx - x) ≠ 0) (hne1 : tx - x ≠ 0) :
    ep / x / (ep / x + ep / (tx - x)) = 1 - x / tx := by
  grind

/-- With the excess trapped charge held at zero, the derivative of the scaled drain current with respect to the overdrive is gbar = m0·cc/(1 + th·vv)². -/
theorem transconductance_at_zero_excess_trapped_charge (vv th m0 cc ac sn et gbar : ℝ) (hvv : 0 < vv) (hth : 0 < th) (hm0 : 0 < m0)
    (hcc : 0 < cc) (hac : 0 < ac)
    (hne : (1 + th * (vv - et * 0 / cc)) / m0 + sn * ac * 0 ≠ 0)
    (egbar : gbar = deriv (fun vv ↦ cc * (vv - et * 0 / cc) / ((1 + th * (vv - et * 0 / cc)) / m0 + sn * ac * 0)) vv) :
    gbar = m0 * cc / (1 + th * vv) ^ 2 := by
  subst egbar
  have hder : HasDerivAt (fun vv ↦ cc * (vv - et * 0 / cc) / ((1 + th * (vv - et * 0 / cc)) / m0 + sn * ac * 0)) _ vv :=
    (((hasDerivAt_id' _).sub_const (et * 0 / cc)).const_mul cc).fun_div ((((((hasDerivAt_id' _).sub_const (et * 0 / cc)).const_mul th).const_add 1).div_const m0).add_const (sn * ac * 0)) hne
  rw [hder.deriv]
  grind

/-- With the excess trapped charge held at zero, the ratio of drain current to transconductance is vv·(1 + th·vv). -/
theorem current_to_transconductance_ratio (vv th m0 cc ac sn et Ibar gbar : ℝ) (hvv : 0 < vv) (hth : 0 < th) (hm0 : 0 < m0)
    (hcc : 0 < cc) (hac : 0 < ac)
    (hne : (1 + th * (vv - et * 0 / cc)) / m0 + sn * ac * 0 ≠ 0) (hne1 : gbar ≠ 0)
    (eIbar : Ibar = cc * (vv - et * 0 / cc) / ((1 + th * (vv - et * 0 / cc)) / m0 + sn * ac * 0))
    (egbar : gbar = deriv (fun vv ↦ cc * (vv - et * 0 / cc) / ((1 + th * (vv - et * 0 / cc)) / m0 + sn * ac * 0)) vv) :
    Ibar / gbar = vv * (1 + th * vv) := by
  subst egbar eIbar
  have hder : HasDerivAt (fun vv ↦ cc * (vv - et * 0 / cc) / ((1 + th * (vv - et * 0 / cc)) / m0 + sn * ac * 0)) _ vv :=
    (((hasDerivAt_id' _).sub_const (et * 0 / cc)).const_mul cc).fun_div ((((((hasDerivAt_id' _).sub_const (et * 0 / cc)).const_mul th).const_add 1).div_const m0).add_const (sn * ac * 0)) hne
  rw [hder.deriv]
  grind

/-- For the depth-weighted spectrum exp(−y)·((et + rr·y)² + sg²), the local frequency exponent, minus the derivative of its logarithm with respect to the log-frequency y, is 1 − 2·rr·(et + rr·y)/((et + rr·y)² + sg²). -/
theorem local_frequency_exponent_of_depth_weighted_spectrum (rr sg y et : ℝ) (hrr : 0 < rr) (hsg : 0 < sg) (hne : (et + rr * y) ^ 2 + sg ^ 2 ≠ 0) :
    -deriv (fun y ↦ log (exp (-y) * ((et + rr * y) ^ 2 + sg ^ 2))) y = 1 - 2 * rr * (et + rr * y) / ((et + rr * y) ^ 2 + sg ^ 2) := by
  have hder : HasDerivAt (fun y ↦ log (exp (-y) * ((et + rr * y) ^ 2 + sg ^ 2))) _ y :=
    ((hasDerivAt_id' _).fun_neg.exp.fun_mul (((((hasDerivAt_id' _).const_mul rr).const_add et).fun_pow 2).add_const (sg ^ 2))).log (by positivity)
  rw [hder.deriv]
  field_simp
  ring

end FlickerNoiseInAnNMosfet
